import Mathlib

/-!
# Bridge probability on a three-by-two grid of resist cells

A space between two resist lines is divided into square cells, in m = 3 rows parallel to the lines and Nₛ = 2 columns. Each cell fails to clear in development, independently of the others, with probability ps, which the theorems take to be positive. Cells are neighbours if they share a side (coordination z = 4). A bridge is a chain of neighbouring failed cells from the first row to the last.

The bridge probability follows by sorting configurations by the two middle cells. It is at least 1 − (1 − ps³)², the probability that some whole column fails. For q = (z − 1)·ps = 3·ps < 1, counting paths gives the upper bound Nₛ·ps·qᵐ⁻¹/(1 − q). The theorems prove algebraic identities between these expressions; the probabilistic reasoning behind them is taken as given.
-/

open Real

namespace BridgeProbabilityOnAThreeBy

/-- The contributions to the bridge probability from exactly one failed middle cell, 2ps³(1 − ps), and from two failed middle cells, ps²(2ps − ps²)², add up to 2ps³ + 2ps⁴ − 4ps⁵ + ps⁶. -/
theorem bridge_probability_cases_sum_to_polynomial (ps : ℝ) (hps : 0 < ps) :
    2 * ps ^ 3 * (1 - ps) + ps ^ 2 * (2 * ps - ps ^ 2) ^ 2 = 2 * ps ^ 3 + 2 * ps ^ 4 - 4 * ps ^ 5 + ps ^ 6 := by
  ring

/-- The bridge probability 2ps³ + 2ps⁴ − 4ps⁵ + ps⁶ minus the probability 1 − (1 − ps³)² that some whole column fails equals 2ps⁴(1 − ps)². -/
theorem bridge_probability_minus_column_bound (ps : ℝ) (hps : 0 < ps) :
    2 * ps ^ 3 + 2 * ps ^ 4 - 4 * ps ^ 5 + ps ^ 6 - (1 - (1 - ps ^ 3) ^ 2) = 2 * ps ^ 4 * (1 - ps) ^ 2 := by
  ring

/-- For Nₛ = 2, m = 3 and q = 3ps, the numerator Nₛ·ps·qᵐ⁻¹ of the path-counting upper bound equals 18ps³. -/
theorem path_bound_numerator_eq_eighteen_ps_cubed (ps : ℝ) (hps : 0 < ps) :
    2 * ps * (3 * ps) ^ 2 = 18 * ps ^ 3 := by
  ring

/-- The bridge probability 2ps³ + 2ps⁴ − 4ps⁵ + ps⁶ can be written as 2ps³ + 2ps⁴ minus ps⁵(4 − ps). -/
theorem bridge_probability_with_highest_terms_grouped (ps : ℝ) (hps : 0 < ps) :
    2 * ps ^ 3 + 2 * ps ^ 4 - ps ^ 5 * (4 - ps) = 2 * ps ^ 3 + 2 * ps ^ 4 - 4 * ps ^ 5 + ps ^ 6 := by
  ring

end BridgeProbabilityOnAThreeBy
